import Mathlib

/-!
# Growth of a nickel–InGaAs segment along a nanowire

Nickel from a contact at one end of an InGaAs wire diffuses through the segment that has already reacted to a flat front, where it reacts. The segment is a cylinder with core diameter dd and core cross-section area. Diffusivities are Dv in the core and Dsf in a thin surface layer of thickness dl ≪ dd. Core and layer share the same local concentration of mobile nickel, which is Cs at the source. Ns ≫ Cs is the number of nickel atoms taken up per unit reacted volume; the change in stored mobile nickel is neglected. De = Dv + 4·dl·Dsf/dd is the combined diffusivity referred to the core area. At time t after growth starts from zero length, the segment has length Lt if the concentration at the front is zero, and Lk if the front takes up nickel, per unit area and time, at kr times the concentration there.
-/

open Real

namespace GrowthOfANickelIngaasSegment

/-- For the length Lt = √(2·(Cs/Ns)·De·t), the nickel taken up per unit time at the advancing front equals the diffusion current through core and surface layer under the concentration gradient Cs/Lt. -/
theorem supply_limited_length_satisfies_nickel_balance (t dd dl Dv Dsf Cs Ns De Lt area : ℝ) (ht : 0 < t) (hdd : 0 < dd) (hdl : 0 < dl)
    (hDv : 0 < Dv) (hDsf : 0 < Dsf) (hCs : 0 < Cs) (hNs : 0 < Ns)
    (eDe : De = Dv + 4 * dl * Dsf / dd) (eLt : Lt = √(2 * Cs / Ns * De * t))
    (earea : area = π * dd ^ 2 / 4) :
    Ns * area * deriv (fun t ↦ √(2 * Cs / Ns * (Dv + 4 * dl * Dsf / dd) * t)) t = (Dv * area + π * dd * dl * Dsf) * Cs / Lt := by
  subst earea eLt eDe
  have hder : HasDerivAt (fun t ↦ √(2 * Cs / Ns * (Dv + 4 * dl * Dsf / dd) * t)) _ t :=
    ((hasDerivAt_id' _).const_mul (2 * Cs / Ns * (Dv + 4 * dl * Dsf / dd))).sqrt (by positivity)
  rw [hder.deriv]
  field_simp

/-- For the length Lk = −De/kr + √((De/kr)² + 2·Cs·De·t/Ns), the nickel taken up per unit area and time at the advancing front equals kr times the front concentration De·Cs/(De + kr·Lk). -/
theorem finite_reaction_rate_length_satisfies_front_equation (t dd dl Dv Dsf Cs Ns kr De Lk : ℝ) (ht : 0 < t) (hdd : 0 < dd) (hdl : 0 < dl)
    (hDv : 0 < Dv) (hDsf : 0 < Dsf) (hCs : 0 < Cs) (hNs : 0 < Ns) (hkr : 0 < kr)
    (hne : De + kr * Lk ≠ 0) (eDe : De = Dv + 4 * dl * Dsf / dd)
    (eLk : Lk = (-De) / kr + √((De / kr) ^ 2 + 2 * Cs * De * t / Ns)) :
    Ns * deriv (fun t ↦ (-(Dv + 4 * dl * Dsf / dd)) / kr + √(((Dv + 4 * dl * Dsf / dd) / kr) ^ 2 + 2 * Cs * (Dv + 4 * dl * Dsf / dd) * t / Ns)) t = kr * De * Cs / (De + kr * Lk) := by
  subst eLk eDe
  have hder : HasDerivAt (fun t ↦ (-(Dv + 4 * dl * Dsf / dd)) / kr + √(((Dv + 4 * dl * Dsf / dd) / kr) ^ 2 + 2 * Cs * (Dv + 4 * dl * Dsf / dd) * t / Ns)) _ t :=
    (((((hasDerivAt_id' _).const_mul (2 * Cs * (Dv + 4 * dl * Dsf / dd))).div_const Ns).const_add (((Dv + 4 * dl * Dsf / dd) / kr) ^ 2)).sqrt (by positivity)).const_add ((-(Dv + 4 * dl * Dsf / dd)) / kr)
  rw [hder.deriv]
  grind

end GrowthOfANickelIngaasSegment
